import Mathlib

/-!
# Heated radius of a thermal spike with finite width and heat loss

A collision cascade deposits heat Q as a Gaussian (standard deviation a per axis) in an infinite medium with constant volumetric heat capacity C, diffusivity D and loss time τ; L=√(Dτ). R is the largest radius whose temperature rise reaches ΔT; r₀ is its lossless point-source value.

With u=3(a²+2Dt)/r₀² at time t, als=3a²/r₀² and zs=2r₀²/(9L²), the ΔT isotherm's radius r obeys r²/r₀²=f(u)=u[1 − ln u − zs·(u−als)/2].

Maximizing f yields two branches, taken as given, meeting at Q₁=Q₀·exp(3/2+a²/(2L²)), where Q₀=CΔT(2πa²)^(3/2). On the initial branch (Q₀<Q≤Q₁), R=a√(2x) with x=ln(Q/Q₀). On the diffusive branch (Q≥Q₁), R=(3L/2)√(ws·(ws+2)), where ws, the value of zs·u at the maximum, satisfies ws + ln ws = ln Z, with Z=zs·exp(a²/(3L²)) proportional to Q^(2/3).

The local exponent is p=∂(ln R)/∂(ln Q) at fixed a, L and CΔT. In the last theorem, x instead means a²/L².
-/

open Real

namespace HeatedRadiusOfAThermalSpike

/-- For positive u, zs and als, the scaled squared radius f(u) of the isotherm has derivative −ln u − zs·u + zs·als/2 with respect to u. -/
theorem isotherm_squared_radius_derivative (u zs als : ℝ) (hu : 0 < u) (hzs : 0 < zs) (hals : 0 < als) :
    deriv (fun u ↦ u * (1 - log u - zs * (u - als) / 2)) u = (-log u) - zs * u + zs * als / 2 := by
  have hder : HasDerivAt (fun u ↦ u * (1 - log u - zs * (u - als) / 2)) _ u :=
    (hasDerivAt_id' _).fun_mul ((((hasDerivAt_id' _).log (by positivity)).const_sub 1).fun_sub ((((hasDerivAt_id' _).sub_const als).const_mul zs).div_const 2))
  rw [hder.deriv]
  field_simp
  ring

/-- For x = ln(Q/Q₀) > 0, the derivative of ln(R/a) = ln √(2x) with respect to x, which is the local exponent on the initial branch, equals 1/(2x). -/
theorem initial_branch_local_exponent (x : ℝ) (hx : 0 < x) :
    deriv (fun x ↦ log (√(2 * x))) x = 1 / (2 * x) := by
  have hder : HasDerivAt (fun x ↦ log (√(2 * x))) _ x :=
    (((hasDerivAt_id' _).const_mul 2).sqrt (by positivity)).log (by positivity)
  rw [hder.deriv]
  grind

/-- For ws > 0, the local exponent on the diffusive branch, written as 2/3 times the ws-derivative of ln √(ws·(ws+2)) divided by the ws-derivative of ln Z = ws + ln ws (assumed nonzero), equals 2/(3(ws+2)). -/
theorem diffusive_branch_local_exponent (ws : ℝ) (hws : 0 < ws) (hne : deriv (fun ws ↦ ws + log ws) ws ≠ 0) :
    2 / 3 * deriv (fun ws ↦ log (√(ws * (ws + 2)))) ws / deriv (fun ws ↦ ws + log ws) ws = 2 / (3 * (ws + 2)) := by
  have hder1 : HasDerivAt (fun ws ↦ log (√(ws * (ws + 2)))) _ ws :=
    (((hasDerivAt_id' _).fun_mul ((hasDerivAt_id' _).add_const 2)).sqrt (by positivity)).log (by positivity)
  have hder2 : HasDerivAt (fun ws ↦ ws + log ws) _ ws :=
    (hasDerivAt_id' _).fun_add ((hasDerivAt_id' _).log (by positivity))
  rw [hder1.deriv, hder2.deriv]
  field_simp
  rw [Real.sq_sqrt (by positivity)]
  ring

/-- For x = a²/L² > 0, the diffusive exponent 2/(3(ws+2)) at ws = 2x/3 equals the initial-branch exponent 1/(2 ln(Q/Q₀)) at ln(Q/Q₀) = 3/2 + x/2. These are the values of ws and ln(Q/Q₀) at Q = Q₁. -/
theorem branch_exponents_agree_at_crossover (x : ℝ) (hx : 0 < x) :
    2 / (3 * (2 * x / 3 + 2)) = 1 / (2 * (3 / 2 + x / 2)) := by
  field_simp
  ring

end HeatedRadiusOfAThermalSpike
